import Mathlib

/-!
# Surface response of a layer of normal dipoles on a perfect conductor

Polarizable dipoles lie just outside a perfectly conducting metal surface at z = 0, with z pointing outward. Potentials vary along the surface with wavenumber Q. A charge sheet at height d has an image of opposite sign at −d; their joint potential is given in units of the sheet's charge amplitude per area divided by ε₀.

An external potential exp(Qz) of unit amplitude induces −g·exp(−Qz), which defines the surface response g. For the bare metal g = 1, and the total potential is exp(Qz) − exp(−Qz).

The layer has dens dipoles per area. Each has the normal polarizability volume al, here real and positive, defined by p = 4πε₀·al·E, where p is the dipole moment and E the normal field at the surface without the dipoles.
-/

open Real

namespace SurfaceResponseOfALayerOf

/-- The joint potential of a charge sheet and its image at height z > 0, differentiated with respect to the sheet's height d at d = 0, is exp(−Qz). This is the potential of a normal dipole sheet at the surface together with its image, per dipole moment per area divided by ε₀. -/
theorem potential_of_normal_dipole_sheet_with_image (Q z : ℝ) (hQ : 0 < Q) (hz : 0 < z) :
    deriv (fun d ↦ (exp ((-Q) * (z - d)) - exp ((-Q) * (z + d))) / (2 * Q)) 0 = exp ((-Q) * z) := by
  have hder : HasDerivAt (fun d ↦ (exp ((-Q) * (z - d)) - exp ((-Q) * (z + d))) / (2 * Q)) _ 0 :=
    ((((hasDerivAt_id' _).const_sub z).const_mul (-Q)).exp.fun_sub (((hasDerivAt_id' _).const_add z).const_mul (-Q)).exp).div_const (2 * Q)
  rw [hder.deriv]
  field_simp
  ring

/-- With the normal field at the surface taken as minus the z-derivative of the bare-metal potential at z = 0, the dipole layer's contribution to g, −4π·dens·al times this field, equals 8π·dens·Q·al. -/
theorem dipole_layer_contribution_to_surface_response (Q al dens : ℝ) (hQ : 0 < Q) (hal : 0 < al) (hdens : 0 < dens) :
    (-4) * π * dens * al * (-deriv (fun z ↦ exp (Q * z) - exp ((-Q) * z)) 0) = 8 * π * dens * Q * al := by
  have hder : HasDerivAt (fun z ↦ exp (Q * z) - exp ((-Q) * z)) _ 0 :=
    ((hasDerivAt_id' _).const_mul Q).exp.fun_sub ((hasDerivAt_id' _).const_mul (-Q)).exp
  rw [hder.deriv]
  simp
  ring

end SurfaceResponseOfALayerOf
